import Mathlib

/-!
# Imbalanced repulsive Fermi gas: the quartic energy coefficient at second order and in the Cooper ladder

A uniform, unpaired, three-dimensional two-component Fermi gas at zero temperature has Fermi wavenumber ks, Fermi velocity vs, Fermi energy EFs and density n = ks³/(3π²); hb is ħ. Contact repulsion of scattering length a gives the small coupling us = 2·ks·a/π. A small imbalance p = (n↑−n↓)/n splits the Fermi levels by Δ = 4·EFs·p/3, equivalent to the Zeeman splitting 2μ_B·H; ys = μ_B·H/EFs and Ls = ln(1/p).

The Cooper ladder, kept to leading logarithms, contributes the energy density ∫dΩ∫dQ Q²·ln(1+us·Ks)/(2π³·hb³·vs³). Ks is the pair bubble divided by the density of states per spin, at imaginary frequency Ω/hb and total momentum Q/vs; ls = ln(EFs/Ω), and ws = us/(1+us·ls) is the running coupling.

The energy per particle, in units of EFs, contains B·p⁴/81. Second order gives B = 1−2·us²·Ls; the ladder gives Bsym = 1−2·us²·Ls/(1+us·Ls). The integrals are taken as given.
-/

open Real

namespace ImbalancedRepulsiveFermiGasTheQuartic

/-- The ladder prefactor 1/(2π³·hb³·vs³), times the second-order factor −us²/2 of the logarithm and the factor π/12 from the momentum integral, equals −us²/(48π²·hb³·vs³). -/
theorem second_order_quartic_energy_prefactor (us vs hb : ℝ) (hus : 0 < us) (hvs : 0 < vs) (hhb : 0 < hb) :
    1 / (2 * π ^ 3 * hb ^ 3 * vs ^ 3) * ((-us ^ 2) / 2) * π / 12 = (-us ^ 2) / (48 * π ^ 2 * hb ^ 3 * vs ^ 3) := by
  field_simp
  ring

/-- With Δ = 4·EFs·p/3 and EFs = hb·vs·ks/2, the second-order energy density −us²·Δ⁴·Ls/(48π²·hb³·vs³), divided by n·EFs, equals −2·us²·Ls·p⁴/81. -/
theorem second_order_quartic_energy_per_particle (p us Ls ks vs hb EFs : ℝ) (hp : 0 < p) (hus : 0 < us) (hLs : 0 < Ls) (hks : 0 < ks)
    (hvs : 0 < vs) (hhb : 0 < hb) (eEFs : EFs = hb * vs * ks / 2) :
    (-us ^ 2) * (4 * EFs * p / 3) ^ 4 * Ls / (48 * π ^ 2 * hb ^ 3 * vs ^ 3) / (ks ^ 3 / (3 * π ^ 2) * EFs) = (-2) * us ^ 2 * Ls * p ^ 4 / 81 := by
  subst eEFs
  field_simp
  ring

/-- Substituting p = 3·(2·ys)/4 turns (4/9)·us²·p², the prefactor of the logarithm in the second-order relative change of the susceptibility, into us²·ys². -/
theorem second_order_susceptibility_prefactor_in_terms_of_field (us ys : ℝ) (hus : 0 < us) (hys : 0 < ys) :
    4 / 9 * us ^ 2 * (3 * (2 * ys) / 4) ^ 2 = us ^ 2 * ys ^ 2 := by
  ring

/-- The second-order expression 1 − 2·us²·Ls for B vanishes at Ls = 1/(2·us²). -/
theorem second_order_quartic_coefficient_zero (us : ℝ) (hus : 0 < us) :
    1 - 2 * us ^ 2 * (1 / (2 * us ^ 2)) = 0 := by
  field_simp
  ring

/-- At Ls = 1/(2·us²), the zero of the second-order expression for B, the ladder's expansion parameter us·Ls equals 1/(2·us). -/
theorem expansion_parameter_at_second_order_zero (us : ℝ) (hus : 0 < us) :
    us * (1 / (2 * us ^ 2)) = 1 / (2 * us) := by
  field_simp

/-- For positive us, ls and Ks, the argument 1 + us·Ks of the ladder logarithm factors as (1 + us·ls)·(1 + ws·(Ks − ls)), where ws is the running coupling. -/
theorem ladder_argument_factorizes_with_running_coupling (us ls Ks ws : ℝ) (hus : 0 < us) (hls : 0 < ls) (hKs : 0 < Ks)
    (ews : ws = us / (1 + us * ls)) :
    (1 + us * ls) * (1 + ws * (Ks - ls)) = 1 + us * Ks := by
  subst ews
  field_simp
  ring

/-- For positive us and Ls, the derivative of the ladder coefficient 1 − 2·us²·Ls/(1 + us·Ls) with respect to Ls is −2·(us/(1 + us·Ls))², that is, −2 times the square of the running coupling at ls = Ls. -/
theorem ladder_quartic_coefficient_derivative (us Ls : ℝ) (hus : 0 < us) (hLs : 0 < Ls) :
    deriv (fun Ls ↦ 1 - 2 * us ^ 2 * Ls / (1 + us * Ls)) Ls = (-2) * (us / (1 + us * Ls)) ^ 2 := by
  have hder : HasDerivAt (fun Ls ↦ 1 - 2 * us ^ 2 * Ls / (1 + us * Ls)) _ Ls :=
    (((hasDerivAt_id' _).const_mul (2 * us ^ 2)).fun_div (((hasDerivAt_id' _).const_mul us).const_add 1) (by positivity)).const_sub 1
  rw [hder.deriv]
  field_simp
  ring

/-- For positive us and Ls, the ladder coefficient Bsym exceeds 1 − 2·us by exactly 2·us/(1 + us·Ls). -/
theorem ladder_quartic_coefficient_excess_over_one_minus_two_u (us Ls Bsym : ℝ) (hus : 0 < us) (hLs : 0 < Ls)
    (eBsym : Bsym = 1 - 2 * us ^ 2 * Ls / (1 + us * Ls)) :
    Bsym - (1 - 2 * us) = 2 * us / (1 + us * Ls) := by
  subst eBsym
  field_simp
  ring

end ImbalancedRepulsiveFermiGasTheQuartic
